import Mathlib

/-!
# Lindemann kinetics of GeH₄ ⇌ GeH₂ + H₂: decomposition, insertion and their dependence on bath-gas concentration

Germane decomposes and re-forms in an excess of ideal bath gas M by the Lindemann mechanism, with energized GeH₄* in steady state. The elementary rate constants depend on temperature alone: k1 for activation (GeH₄ + M → GeH₄* + M), km1 for deactivation, k2 for dissociation (GeH₄* → GeH₂ + H₂) and km2 for its reverse.

The concentrations are cM = [M], ca = [GeH₄] and ystar = [GeH₄*]; cg is the product [GeH₂][H₂]. The effective decomposition and insertion rate constants are kd and ki, and nn = k2/(k2 + km1·cM).

In the last theorem th is the temperature T, hh = ΔH/R and s0 = ΔS/R, where the standard enthalpy ΔH and entropy ΔS of decomposition are taken as constant and positive. Thus Kp = exp(s0 − hh/th), and Kc = Kp·p°/(RT), with standard pressure p°, is proportional to exp(s0 − hh/th)/th.
-/

open Real

namespace LindemannKineticsOfGehGehH

/-- At [GeH₄*] = (k1[M][GeH₄] + km2[GeH₂][H₂])/(km1[M] + k2), the production of GeH₄* equals its loss. -/
theorem steady_state_concentration_balances_production_and_loss (k1 km1 k2 km2 cM ca cg ystar : ℝ) (hk1 : 0 < k1) (hkm1 : 0 < km1) (hk2 : 0 < k2)
    (hkm2 : 0 < km2) (hcM : 0 < cM) (hca : 0 < ca) (hcg : 0 < cg)
    (eystar : ystar = (k1 * cM * ca + km2 * cg) / (km1 * cM + k2)) :
    k1 * cM * ca + km2 * cg - (km1 * cM + k2) * ystar = 0 := by
  subst eystar
  field_simp
  ring

/-- With GeH₄* at its steady-state concentration, the net rate k2[GeH₄*] − km2[GeH₂][H₂] equals kd[GeH₄] − ki[GeH₂][H₂], where kd = k1·k2[M]/(km1[M] + k2) and ki = km1·km2[M]/(km1[M] + k2). -/
theorem net_rate_eq_decomposition_minus_insertion (k1 km1 k2 km2 cM ca cg kd ki ystar : ℝ) (hk1 : 0 < k1) (hkm1 : 0 < km1) (hk2 : 0 < k2)
    (hkm2 : 0 < km2) (hcM : 0 < cM) (hca : 0 < ca) (hcg : 0 < cg)
    (ekd : kd = k1 * k2 * cM / (km1 * cM + k2)) (eki : ki = km1 * km2 * cM / (km1 * cM + k2))
    (eystar : ystar = (k1 * cM * ca + km2 * cg) / (km1 * cM + k2)) :
    k2 * ystar - km2 * cg = kd * ca - ki * cg := by
  subst eystar eki ekd
  field_simp
  ring

/-- When kd and ki refer to the same [M], their ratio is k1·k2/(km1·km2), independent of [M]. -/
theorem rate_constant_ratio_at_equal_bath_concentration (k1 km1 k2 km2 cM kd ki : ℝ) (hk1 : 0 < k1) (hkm1 : 0 < km1) (hk2 : 0 < k2)
    (hkm2 : 0 < km2) (hcM : 0 < cM) (ekd : kd = k1 * k2 * cM / (km1 * cM + k2))
    (eki : ki = km1 * km2 * cM / (km1 * cM + k2)) :
    kd / ki = k1 * k2 / (km1 * km2) := by
  subst eki ekd
  field_simp

/-- At fixed temperature, the logarithmic slope ∂ln kd/∂ln[M] of the decomposition rate constant equals nn. -/
theorem log_slope_of_decomposition_constant_in_bath_concentration (k1 km1 k2 cM nn : ℝ) (hk1 : 0 < k1) (hkm1 : 0 < km1) (hk2 : 0 < k2) (hcM : 0 < cM)
    (enn : nn = k2 / (k2 + km1 * cM)) :
    cM * deriv (fun cM ↦ log (k1 * k2 * cM / (km1 * cM + k2))) cM = nn := by
  subst enn
  have hder : HasDerivAt (fun cM ↦ log (k1 * k2 * cM / (km1 * cM + k2))) _ cM :=
    (((hasDerivAt_id' _).const_mul (k1 * k2)).fun_div (((hasDerivAt_id' _).const_mul km1).add_const k2) (by positivity)).log (by positivity)
  rw [hder.deriv]
  field_simp
  ring

/-- At fixed temperature, the logarithmic slope ∂ln ki/∂ln[M] of the insertion rate constant also equals nn. -/
theorem log_slope_of_insertion_constant_in_bath_concentration (km1 k2 km2 cM nn : ℝ) (hkm1 : 0 < km1) (hk2 : 0 < k2) (hkm2 : 0 < km2) (hcM : 0 < cM)
    (enn : nn = k2 / (k2 + km1 * cM)) :
    cM * deriv (fun cM ↦ log (km1 * km2 * cM / (km1 * cM + k2))) cM = nn := by
  subst enn
  have hder : HasDerivAt (fun cM ↦ log (km1 * km2 * cM / (km1 * cM + k2))) _ cM :=
    (((hasDerivAt_id' _).const_mul (km1 * km2)).fun_div (((hasDerivAt_id' _).const_mul km1).add_const k2) (by positivity)).log (by positivity)
  rw [hder.deriv]
  field_simp
  ring

/-- At fixed temperature, the slope nn varies with the bath-gas concentration as ∂nn/∂ln[M] = −nn(1 − nn). -/
theorem derivative_of_log_slope_in_log_bath_concentration (km1 k2 cM nn : ℝ) (hkm1 : 0 < km1) (hk2 : 0 < k2) (hcM : 0 < cM)
    (enn : nn = k2 / (k2 + km1 * cM)) :
    cM * deriv (fun cM ↦ k2 / (k2 + km1 * cM)) cM = (-nn) * (1 - nn) := by
  subst enn
  have hder : HasDerivAt (fun cM ↦ k2 / (k2 + km1 * cM)) _ cM :=
    (hasDerivAt_const _ k2).fun_div (((hasDerivAt_id' _).const_mul km1).const_add k2) (by positivity)
  rw [hder.deriv]
  field_simp
  ring

/-- For Kc proportional to exp(ΔS/R − ΔH/(RT))/T with constant ΔH and ΔS, T·d ln Kc/dT = ΔH/(RT) − 1. -/
theorem log_slope_of_concentration_equilibrium_constant_in_temperature (th s0 hh : ℝ) (hth : 0 < th) (hs0 : 0 < s0) (hhh : 0 < hh) :
    th * deriv (fun th ↦ log (exp (s0 - hh / th) / th)) th = hh / th - 1 := by
  have hder : HasDerivAt (fun th ↦ log (exp (s0 - hh / th) / th)) _ th :=
    ((((hasDerivAt_const _ hh).fun_div (hasDerivAt_id' _) (by positivity)).const_sub s0).exp.fun_div (hasDerivAt_id' _) (by positivity)).log (by positivity)
  rw [hder.deriv]
  field_simp
  ring

end LindemannKineticsOfGehGehH
